import Mathlib

/-!
# Gradient identities for a Néel texture and the variance of a weighted mean

The Néel vector n of a square-lattice antiferromagnet is a smooth field of unit vectors in the plane with coordinates x and y. Since n has constant length, its derivatives are perpendicular to it. At a given point, e₁ and e₂ are perpendicular unit vectors with e₁ × e₂ = n. Along e₁ and e₂, the derivative ∂n/∂x has the components c1 and c2, and ∂n/∂y has the components d1 and d2.

A parameter of the texture, such as its helicity, is estimated from three independent readings. Their inverse variances v1, v2 and v3 are positive and serve as fixed weights in the mean.
-/

open Real

namespace GradientIdentitiesForANEl

/-- The squared length of ∂n/∂x + n × ∂n/∂y equals |∂n/∂x|² + |∂n/∂y|² minus twice n · (∂n/∂x × ∂n/∂y), with all terms written in tangent components. -/
theorem norm_sq_dx_add_cross_dy (c1 c2 d1 d2 : ℝ) :
    (c1 - d2) ^ 2 + (c2 + d1) ^ 2 = c1 ^ 2 + c2 ^ 2 + d1 ^ 2 + d2 ^ 2 - 2 * (c1 * d2 - c2 * d1) := by
  ring

/-- The squared length of ∂n/∂x − n × ∂n/∂y equals |∂n/∂x|² + |∂n/∂y|² plus twice n · (∂n/∂x × ∂n/∂y), with all terms written in tangent components. -/
theorem norm_sq_dx_sub_cross_dy (c1 c2 d1 d2 : ℝ) :
    (c1 + d2) ^ 2 + (c2 - d1) ^ 2 = c1 ^ 2 + c2 ^ 2 + d1 ^ 2 + d2 ^ 2 + 2 * (c1 * d2 - c2 * d1) := by
  ring

/-- The variance of the inverse-variance weighted mean of three independent readings, written as the sum of squared weights times variances over the squared sum of weights, equals the reciprocal of the sum of the inverse variances. -/
theorem variance_of_inverse_variance_weighted_mean (v1 v2 v3 : ℝ) (hv1 : 0 < v1) (hv2 : 0 < v2) (hv3 : 0 < v3) :
    (v1 ^ 2 / v1 + v2 ^ 2 / v2 + v3 ^ 2 / v3) / (v1 + v2 + v3) ^ 2 = 1 / (v1 + v2 + v3) := by
  field_simp

end GradientIdentitiesForANEl
